import Mathlib

/-!
# Most favourable reaction enthalpy for the transport of a solid by a gas

A pure solid A is carried along a closed tube by the reaction A(solid) + B(gas) ⇌ C(gas). The gases are ideal, the pressure is uniform, diffusion is steady, and the reaction occurs only at the ends, at equilibrium. To first order in the temperature difference, the flux from hot to cold is proportional to the reduced flux F = h/(4cosh²((h − s)/2)). Here h = ΔH/(RT) and s = ΔS/R, with ΔH and ΔS the standard reaction enthalpy and entropy at the mean temperature T, and R the gas constant. At fixed s, the maximum over h > 0 satisfies h·tanh((h − s)/2) = 1, that is, s = h − ln((h + 1)/(h − 1)).

In the theorems, y is h, w is s, and Fyw is F. The positive optimum h is g, and q = g − 1, so 1 + q − log((q + 2)/q) is the corresponding s.
-/

open Real

namespace MostFavourableReactionEnthalpyForThe

/-- For positive reduced enthalpy y and fixed reduced entropy w, the derivative of the reduced flux Fyw with respect to y is Fyw·(1/y − tanh((y − w)/2)). -/
theorem deriv_reduced_flux_wrt_reduced_enthalpy (y w Fyw : ℝ) (hy : 0 < y) (eFyw : Fyw = y / (4 * (cosh ((y - w) / 2)) ^ 2)) :
    deriv (fun y ↦ y / (4 * (cosh ((y - w) / 2)) ^ 2)) y = Fyw * (1 / y - tanh ((y - w) / 2)) := by
  subst eFyw
  have hder : HasDerivAt (fun y ↦ y / (4 * (cosh ((y - w) / 2)) ^ 2)) _ y :=
    (hasDerivAt_id' _).fun_div (((((hasDerivAt_id' _).sub_const w).div_const 2).cosh.fun_pow 2).const_mul 4) (by positivity)
  rw [hder.deriv]
  simp only [Real.sinh_eq, Real.cosh_eq, Real.tanh_eq_sinh_div_cosh]
  field_simp
  ring

/-- On the positive branch, with optimum reduced enthalpy g = 1 + q and q > 0, the derivative of the reduced entropy 1 + q − ln((q + 2)/q) with respect to q (equivalently, g) is (g² + 1)/(g² − 1). -/
theorem deriv_reduced_entropy_wrt_optimum_enthalpy (q g : ℝ) (hq : 0 < q) (hne : g ^ 2 - 1 ≠ 0) (eg : g = 1 + q) :
    deriv (fun q ↦ 1 + q - log ((q + 2) / q)) q = (g ^ 2 + 1) / (g ^ 2 - 1) := by
  subst eg
  have hder : HasDerivAt (fun q ↦ 1 + q - log ((q + 2) / q)) _ q :=
    ((hasDerivAt_id' _).const_add 1).fun_sub ((((hasDerivAt_id' _).add_const 2).fun_div (hasDerivAt_id' _) (by positivity)).log (by positivity))
  rw [hder.deriv]
  field_simp
  ring

end MostFavourableReactionEnthalpyForThe
